import Mathlib

/-!
# Life versus reverse bias of a Schottky p-GaN gate: tangent and chord extrapolation, and the pressure of holes and acceptors

A Schottky gate on uniformly doped p-GaN (acceptor density Nₐ, permittivity ε) is reverse biased. Its life t is assumed to obey Ls = ln(t/t₀) = −g0·em, with constant field acceleration g0 and field em at the metal. In the depletion approximation em = k0·√p, where k0 = √(2qNₐ/ε) and p is the bias plus a constant offset; ph is p at the stress bias, y an integration variable for p. ea and eb are values of em at two biases.

A second model has nondegenerate holes and independent acceptors in equilibrium. u is the potential relative to the neutral region in units of kT/q; fr is the ionised acceptor fraction there, tet that at u, and Zs an acceptor's partition function. In units of kT·Nₐ, Ps is the pressure of holes and acceptors, and Gs the electric stress. Gd1 denotes dGs/du.
-/

open Real

namespace LifeVersusReverseBiasOfA

/-- The voltage acceleration, minus the derivative of the log-life −g0·k0·√p with respect to p, equals g0·k0/(2√p). -/
theorem voltage_acceleration_eq_inverse_sqrt (p g0 k0 : ℝ) (hp : 0 < p) (hg0 : 0 < g0) (hk0 : 0 < k0) :
    -deriv (fun p ↦ (-g0) * k0 * √p) p = g0 * k0 / (2 * √p) := by
  have hder : HasDerivAt (fun p ↦ (-g0) * k0 * √p) _ p :=
    ((hasDerivAt_id' _).sqrt (by positivity)).const_mul ((-g0) * k0)
  rw [hder.deriv]
  ring

/-- As a function of y, 2√y + 2p/√y has the derivative (y − p)/(√y)³, the integrand in the Taylor remainder for the gap between the log-life and its tangent. -/
theorem antiderivative_of_tangent_gap_integrand (y p : ℝ) (hy : 0 < y) (hp : 0 < p) :
    deriv (fun y ↦ 2 * √y + 2 * p / √y) y = (y - p) / (√y) ^ 3 := by
  have hder : HasDerivAt (fun y ↦ 2 * √y + 2 * p / √y) _ y :=
    (((hasDerivAt_id' _).sqrt (by positivity)).const_mul 2).fun_add ((hasDerivAt_const _ (2 * p)).fun_div ((hasDerivAt_id' _).sqrt (by positivity)) (by positivity))
  rw [hder.deriv]
  field_simp
  rw [Real.sq_sqrt (by positivity)]
  ring

/-- The log-life at p minus the value there of its tangent drawn at ph equals (√ph − √p)² times g0·k0/(2√ph), the voltage acceleration at the stress bias. -/
theorem log_life_minus_tangent_eq_square (p ph g0 k0 Ls : ℝ) (hp : 0 < p) (hph : 0 < ph) (hg0 : 0 < g0) (hk0 : 0 < k0)
    (eLs : Ls = (-g0) * k0 * √p) :
    Ls - ((-g0) * k0 * √ph + deriv (fun p ↦ (-g0) * k0 * √p) ph * (p - ph)) = g0 * k0 / (2 * √ph) * (√ph - √p) ^ 2 := by
  subst eLs
  have hder : HasDerivAt (fun p ↦ (-g0) * k0 * √p) _ ph :=
    ((hasDerivAt_id' _).sqrt (by positivity)).const_mul ((-g0) * k0)
  rw [hder.deriv]
  grind

/-- The derivative with respect to p of the gap between the log-life and its tangent equals the voltage acceleration at ph minus that at p. -/
theorem tangent_gap_deriv_eq_acceleration_difference (p ph g0 k0 : ℝ) (hp : 0 < p) (hph : 0 < ph) (hg0 : 0 < g0) (hk0 : 0 < k0) :
    deriv (fun p ↦ g0 * k0 / (2 * √ph) * (√ph - √p) ^ 2) p = g0 * k0 / (2 * √ph) - g0 * k0 / (2 * √p) := by
  have hder : HasDerivAt (fun p ↦ g0 * k0 / (2 * √ph) * (√ph - √p) ^ 2) _ p :=
    ((((hasDerivAt_id' _).sqrt (by positivity)).const_sub (√ph)).fun_pow 2).const_mul (g0 * k0 / (2 * √ph))
  rw [hder.deriv]
  field_simp
  ring

/-- The derivative of the reduced pressure with respect to u equals the ionised acceptor fraction tet minus fr·exp(−u), the hole density in units of Nₐ. -/
theorem pressure_deriv_eq_ionised_fraction_minus_holes (u fr Zs tet : ℝ) (hu : 0 < u) (hfr : 0 < fr) (hne : Zs ≠ 0)
    (eZs : Zs = 1 - fr + fr * exp u) (etet : tet = fr * exp u / Zs) :
    deriv (fun u ↦ fr * exp (-u) + log (1 - fr + fr * exp u)) u = tet - fr * exp (-u) := by
  subst etet eZs
  have hder : HasDerivAt (fun u ↦ fr * exp (-u) + log (1 - fr + fr * exp u)) _ u :=
    ((hasDerivAt_id' _).fun_neg.exp.const_mul fr).fun_add ((((hasDerivAt_id' _).exp.const_mul fr).const_add (1 - fr)).log (by positivity))
  rw [hder.deriv]
  ring

/-- The reduced pressure at u minus its value in the neutral region, where u = 0, equals the stress function Gs = ln Zs − fr·(1 − exp(−u)). -/
theorem pressure_difference_eq_stress_function (u fr Zs Gs Ps : ℝ) (hu : 0 < u) (hfr : 0 < fr) (eZs : Zs = 1 - fr + fr * exp u)
    (eGs : Gs = log Zs - fr * (1 - exp (-u))) (ePs : Ps = fr * exp (-u) + log Zs) :
    Ps - (fr * exp (-0) + log (1 - fr + fr * exp 0)) = Gs := by
  subst ePs eGs eZs
  simp
  ring

/-- The derivative of the stress function ln Zs − fr·(1 − exp(−u)) with respect to u is Gd1 = tet − fr·exp(−u). -/
theorem stress_function_deriv_eq_ionised_fraction_minus_holes (u fr Zs tet Gd1 : ℝ) (hu : 0 < u) (hfr : 0 < fr) (hne : Zs ≠ 0)
    (eZs : Zs = 1 - fr + fr * exp u) (etet : tet = fr * exp u / Zs)
    (eGd1 : Gd1 = tet - fr * exp (-u)) :
    deriv (fun u ↦ log (1 - fr + fr * exp u) - fr * (1 - exp (-u))) u = Gd1 := by
  subst eGd1 etet eZs
  have hder : HasDerivAt (fun u ↦ log (1 - fr + fr * exp u) - fr * (1 - exp (-u))) _ u :=
    ((((hasDerivAt_id' _).exp.const_mul fr).const_add (1 - fr)).log (by positivity)).fun_sub (((hasDerivAt_id' _).fun_neg.exp.const_sub 1).const_mul fr)
  rw [hder.deriv]
  ring

/-- Take the chord of the log-life through the points with fields ea and eb, linear in the squared field and so in the bias. The log-life −g0·em minus this chord equals g0·(em − ea)·(em − eb)/(ea + eb). -/
theorem log_life_minus_chord_factorises (g0 em ea eb : ℝ) (hg0 : 0 < g0) (hem : 0 < em) (hea : 0 < ea) (heb : 0 < eb)
    (hne : eb ^ 2 - ea ^ 2 ≠ 0) :
    (-g0) * em - ((-g0) * ea + (g0 * ea - g0 * eb) * (em ^ 2 - ea ^ 2) / (eb ^ 2 - ea ^ 2)) = g0 * (em - ea) * (em - eb) / (ea + eb) := by
  field_simp
  ring

/-- With eb set equal to ea, the expression for the gap between the log-life and its chord becomes g0·(ea − em)²/(2·ea). -/
theorem chord_gap_at_coinciding_fields (g0 em ea : ℝ) (hg0 : 0 < g0) (hem : 0 < em) (hea : 0 < ea) :
    g0 * (em - ea) * (em - ea) / (ea + ea) = g0 * (ea - em) ^ 2 / (2 * ea) := by
  ring

/-- With the fields em = k0·√p and ea = k0·√ph, the gap g0·(ea − em)²/(2·ea) equals the tangent gap in terms of the bias, g0·k0/(2√ph)·(√ph − √p)². -/
theorem tangent_gap_field_form_eq_bias_form (p ph g0 k0 : ℝ) (hp : 0 < p) (hph : 0 < ph) (hg0 : 0 < g0) (hk0 : 0 < k0) :
    g0 * (k0 * √ph - k0 * √p) ^ 2 / (2 * (k0 * √ph)) = g0 * k0 / (2 * √ph) * (√ph - √p) ^ 2 := by
  field_simp

end LifeVersusReverseBiasOfA
